import Mathlib

/-!
# Repulsive lattice gas at half coverage: Ising form of a bond and pair occupation

Atoms adsorb on a lattice whose sites each have zz neighbours, with every bond joining sublattice A to sublattice B. Occupied neighbours repel with energy w > 0, and the chemical potential is μ = zz·w/2. On a bond, the A site has occupation (1 + s1)/2 and the B site has occupation (1 − s2)/2, with spins s1, s2 = ±1. Each site's chemical-potential term is shared equally among its zz bonds.

The Ising coupling is J = w/4, and K = J/kT is its dimensionless form at temperature T, with k the Boltzmann constant. The Bethe–Peierls approximation replaces the surrounding lattice by a cavity field, which vanishes in the disordered phase. The four spin states of a bond then have weights exp(K·s1·s2). Both sites are occupied when s1 = 1 and s2 = −1.
-/

open Real

namespace RepulsiveLatticeGasAtHalfCoverage

/-- At chemical potential zz·w/2, the repulsion energy of a bond plus its share of the chemical-potential terms of its two sites equals −(w/4)·s1·s2 − w/4. This is an Ising coupling w/4 plus a constant, with no term linear in the spins. -/
theorem bond_energy_eq_ising_coupling_plus_const (zz w s1 s2 : ℝ) (hzz : 0 < zz) (hw : 0 < w) :
    w * (1 + s1) * (1 - s2) / 4 - zz * w / 2 / zz * ((1 + s1) / 2 + (1 - s2) / 2) = (-w) / 4 * s1 * s2 - w / 4 := by
  field_simp
  ring

/-- At zero cavity field, the weight exp(−K) of the state with both sites of a bond occupied, divided by the total weight 2·exp(K) + 2·exp(−K) of the four states, equals (1 − tanh K)/4. -/
theorem both_occupied_bond_probability_at_zero_cavity_field (K : ℝ) (hK : 0 < K) :
    exp (-K) / (2 * exp K + 2 * exp (-K)) = (1 - tanh K) / 4 := by
  simp only [Real.sinh_eq, Real.cosh_eq, Real.tanh_eq_sinh_div_cosh]
  field_simp
  ring

end RepulsiveLatticeGasAtHalfCoverage
